import Mathlib

/-!
# Elastic energy of a thin resist film under a lifted template

A flat template is lifted along its normal from a linearly elastic resist film of thickness tt, bonded to the template and to a rigid substrate. The bonded field is much wider than the film is thick, so lateral strain vanishes away from the edge and the resist has the normal modulus Mo = E(1−ν)/((1+ν)(1−2ν)), with Young modulus E and Poisson ratio ν.

In the first setting, a rigid template with bonded area AA is pulled through a spring of stiffness kk whose far end is displaced by Dl. The film acts as a series spring of stiffness Mo·AA/tt. Fo is the force and Gk the energy released per unit detached area.

In the second setting, the template face is a nickel layer of thickness hh and normal modulus Cn (the elastic constant C₁₁) on a rigid backing displaced by dd. Both layers carry the same normal stress.
-/

open Real

namespace ElasticEnergyOfAThinResist

/-- At fixed displacement Dl, the derivative of the total elastic energy of spring and film, Dl²/(2(1/kk + tt/(Mo·AA))), with respect to the bonded area AA equals Gk = Fo²·tt/(2·Mo·AA²), where Fo = Dl/(1/kk + tt/(Mo·AA)) is the force. -/
theorem energy_release_rate_with_series_spring (Mo tt kk AA Dl Fo Gk : ℝ) (hMo : 0 < Mo) (htt : 0 < tt) (hkk : 0 < kk) (hAA : 0 < AA)
    (hDl : 0 < Dl) (eFo : Fo = Dl / (1 / kk + tt / (Mo * AA)))
    (eGk : Gk = Fo ^ 2 * tt / (2 * Mo * AA ^ 2)) :
    deriv (fun AA ↦ Dl ^ 2 / (2 * (1 / kk + tt / (Mo * AA)))) AA = Gk := by
  subst eGk eFo
  have hder : HasDerivAt (fun AA ↦ Dl ^ 2 / (2 * (1 / kk + tt / (Mo * AA)))) _ AA :=
    (hasDerivAt_const _ (Dl ^ 2)).fun_div ((((hasDerivAt_const _ tt).fun_div ((hasDerivAt_id' _).const_mul Mo) (by positivity)).const_add (1 / kk)).const_mul 2) (by positivity)
  rw [hder.deriv]
  field_simp
  ring

/-- When the displacement dd is shared between resist and nickel in proportion to their compliances tt/Mo and hh/Cn, the elastic energies per unit area of the two layers add up to dd²/(2(tt/Mo + hh/Cn)). -/
theorem resist_and_nickel_energies_sum_to_series_energy (Mo tt dd Cn hh : ℝ) (hMo : 0 < Mo) (htt : 0 < tt) (hdd : 0 < dd) (hCn : 0 < Cn)
    (hhh : 0 < hh) :
    Mo * (dd * (tt / Mo) / (tt / Mo + hh / Cn)) ^ 2 / (2 * tt) + Cn * (dd - dd * (tt / Mo) / (tt / Mo + hh / Cn)) ^ 2 / (2 * hh) = dd ^ 2 / (2 * (tt / Mo + hh / Cn)) := by
  field_simp
  ring

end ElasticEnergyOfAThinResist
